import Mathlib

/-!
# Phonon Boltzmann equation: thermal drive and variational functional

A crystal carries heat through its phonons under a small, steady temperature gradient. The linearised Boltzmann equation is W G = X, where W is the symmetric collision matrix, X the drive and G the solution, which describes the deviation of the phonon occupations from equilibrium. A trial vector F stands in for G in the functional 2(X,F) − (F,WF).

For a single mode, w is the phonon energy ħω and th the thermal energy k_B·T, so that 1/(exp(w/th) − 1) is the equilibrium occupation n.

For two modes, W has the diagonal entries sa and sd and the off-diagonal entry sb. The components of G are h1 and h2, those of F are k1 and k2, and those of X are xa and xb.
-/

open Real

namespace PhononBoltzmannEquationThermalDriveAnd

/-- The derivative of the equilibrium phonon occupation n with respect to the thermal energy k_B·T is ħω/(k_B·T)² · n(n + 1). -/
theorem deriv_bose_occupation_wrt_thermal_energy (w th : ℝ) (hw : 0 < w) (hth : 0 < th) (hne : exp (w / th) - 1 ≠ 0) :
    deriv (fun th ↦ 1 / (exp (w / th) - 1)) th = w / th ^ 2 * (1 / (exp (w / th) - 1)) * (1 / (exp (w / th) - 1) + 1) := by
  have hder : HasDerivAt (fun th ↦ 1 / (exp (w / th) - 1)) _ th :=
    (hasDerivAt_const _ 1).fun_div (((hasDerivAt_const _ w).fun_div (hasDerivAt_id' _) (by positivity)).exp.sub_const 1) hne
  rw [hder.deriv]
  field_simp
  ring

/-- For two modes with W G = X, the functional 2(X,F) − (F,WF) of any trial vector F equals (X,G) minus the quadratic form (D,WD) of the error D = F − G. -/
theorem two_mode_functional_eq_solution_value_sub_error_form (sa sb sd h1 h2 k1 k2 xa xb : ℝ) (exa : xa = sa * h1 + sb * h2)
    (exb : xb = sb * h1 + sd * h2) :
    2 * (xa * k1 + xb * k2) - (sa * k1 ^ 2 + 2 * sb * k1 * k2 + sd * k2 ^ 2) = xa * h1 + xb * h2 - (sa * (k1 - h1) ^ 2 + 2 * sb * (k1 - h1) * (k2 - h2) + sd * (k2 - h2) ^ 2) := by
  subst exb exa
  ring

end PhononBoltzmannEquationThermalDriveAnd
